import Mathlib

/-!
# Occupation of interface states under carrier injection

Interface states in a semiconductor exchange electrons with the conduction and valence bands only. Each holds at most one electron. The free-carrier densities are fixed and non-degenerate, and emission rates keep their equilibrium values.

For equilibrium, X, Z and m1 are the conduction-band edge, the energy of the state and the Fermi level, each divided by kT.

Under injection, let S be the sum of the electron and hole capture rates. Then a is the electron emission rate divided by S, b is the hole emission rate divided by S, and f1 is the electron capture rate divided by S. The steady-state occupation is (f1 + b)/(1 + a + b). As functions of the state's energy, 1/(1 + a) and b/(1 + b) are Fermi steps at the electron and hole trap quasi-Fermi levels, where a = 1 and b = 1 respectively.
-/

open Real

namespace OccupationOfInterfaceStatesUnderCarrier

/-- In equilibrium, the Boltzmann factor exp(m1 − X) of the conduction-band electrons times the empty fraction of the state equals exp(Z − X) times its filled fraction. -/
theorem boltzmann_factor_mul_empty_fraction (X Z m1 : ℝ) (hX : 0 < X) (hZ : 0 < Z) (hm1 : 0 < m1) :
    exp (m1 - X) * (1 - 1 / (1 + exp (Z - m1))) = exp (Z - X) / (1 + exp (Z - m1)) := by
  simp only [Real.exp_add, Real.exp_sub, Real.exp_neg]
  field_simp
  ring

/-- The sum of the two Fermi steps, weighted by f1 and 1 − f1, differs from the steady-state occupation by a · b · (1 − f1 − occupation)/((1 + a)(1 + b)). -/
theorem two_step_staircase_sub_occupation (a b f1 : ℝ) (ha : 0 < a) (hb : 0 < b) (hf1 : 0 < f1) :
    f1 / (1 + a) + (1 - f1) * b / (1 + b) - (f1 + b) / (1 + a + b) = a * b * (1 - f1 - (f1 + b) / (1 + a + b)) / ((1 + a) * (1 + b)) := by
  field_simp
  ring

/-- The Fermi step at the electron trap quasi-Fermi level minus the one at the hole trap quasi-Fermi level equals (1 − a · b)/((1 + a)(1 + b)). -/
theorem difference_of_fermi_steps (a b : ℝ) (ha : 0 < a) (hb : 0 < b) :
    1 / (1 + a) - b / (1 + b) = (1 - a * b) / ((1 + a) * (1 + b)) := by
  field_simp
  ring

/-- The steady-state occupation minus f1 times the Fermi step at the electron trap quasi-Fermi level equals b · (1 + a − f1)/((1 + a)(1 + a + b)). -/
theorem occupation_sub_scaled_electron_step (a b f1 : ℝ) (ha : 0 < a) (hb : 0 < b) (hf1 : 0 < f1) :
    (f1 + b) / (1 + a + b) - f1 / (1 + a) = b * (1 + a - f1) / ((1 + a) * (1 + a + b)) := by
  field_simp
  ring

end OccupationOfInterfaceStatesUnderCarrier
